import Mathlib

/-!
# Charge balance and Fowler–Nordheim current slope in a floating-gate cell

A floating-gate cell is programmed by electrons tunnelling through an oxide. The floating gate couples only to a grounded well, through the tunnel capacitance ct, and to a control well at gate voltage vg, through the coupling capacitance cc. Both capacitances are constant, the oxide holds no charge, and flat-band offsets and voltage drops in the electrodes are zero. The magnitude of the stored electron charge is n1, so the net charge on the floating gate is −n1. Charges, currents and capacitances are taken per unit area of the tunnel capacitor.

The tunnelling current density is assumed to have the Fowler–Nordheim form J(x) = a1·x²·exp(−b1/x) for x > 0. Here x is the oxide field, counted positive when it drives electrons onto the floating gate, a1 is the positive prefactor, and b1 is the positive field constant in the exponent.
-/

open Real

namespace ChargeBalanceAndFowlerNordheimCurrent

/-- For positive cc, ct, vg and n1, the floating-gate potential V_F = (cc·vg − n1)/(cc + ct) satisfies the charge balance ct·V_F + cc·(V_F − vg) = −n1: the charges on the floating gate's two capacitor plates add up to its net charge. -/
theorem floating_gate_potential_satisfies_charge_balance (cc ct vg n1 : ℝ) (hcc : 0 < cc) (hct : 0 < ct) (hvg : 0 < vg) (hn1 : 0 < n1) :
    ct * (cc * vg - n1) / (cc + ct) + cc * ((cc * vg - n1) / (cc + ct) - vg) = -n1 := by
  field_simp
  ring

/-- For a positive oxide field x and positive coefficients a1 and b1, the derivative of the Fowler–Nordheim current density a1·x²·exp(−b1/x) with respect to x is a1·(2x + b1)·exp(−b1/x). -/
theorem fowler_nordheim_current_density_field_derivative (x a1 b1 : ℝ) (hx : 0 < x) (ha1 : 0 < a1) (hb1 : 0 < b1) :
    deriv (fun x ↦ a1 * x ^ 2 * exp ((-b1) / x)) x = a1 * (2 * x + b1) * exp ((-b1) / x) := by
  have hder : HasDerivAt (fun x ↦ a1 * x ^ 2 * exp ((-b1) / x)) _ x :=
    (((hasDerivAt_id' _).fun_pow 2).const_mul a1).fun_mul ((hasDerivAt_const _ (-b1)).fun_div (hasDerivAt_id' _) (by positivity)).exp
  rw [hder.deriv]
  field_simp
  ring

end ChargeBalanceAndFowlerNordheimCurrent
